import Mathlib

/-!
# Capacitance and bias swing of a reverse-biased junction phase shifter

A waveguide contains an abrupt, fully ionised p–n junction of height H, permittivity ε and dopant densities N_A, N_D. In the depletion approximation, the magnitude of the depletion charge per unit length on either side is K√Φ. Here Φ (ph) is the built-in voltage plus the reverse bias, and K (kk) is H√(2eεN_r), with e the elementary charge and N_r = N_A·N_D/(N_A + N_D). The capacitance per unit length C′ is the derivative of this charge with respect to bias, equivalently Φ.

The symbol ph0 is Φ₀, the potential drop at the starting bias. The symbol qq is Q′, the magnitude of the electron charge per unit length that must be removed to add an optical phase π. The required bias rise V_π then satisfies √(Φ₀ + V_π) = √Φ₀ + Q′/K. These relations are premises; ph, ph0, kk and qq are positive.
-/

open Real

namespace CapacitanceAndBiasSwingOfA

/-- The derivative of the depletion charge per unit length K√Φ with respect to the potential drop Φ, which is the capacitance per unit length, equals K/(2√Φ). -/
theorem junction_capacitance_per_length (ph kk : ℝ) (hph : 0 < ph) (hkk : 0 < kk) :
    deriv (fun ph ↦ kk * √ph) ph = kk / (2 * √ph) := by
  have hder : HasDerivAt (fun ph ↦ kk * √ph) _ ph :=
    ((hasDerivAt_id' _).sqrt (by positivity)).const_mul kk
  rw [hder.deriv]
  ring

/-- The bias rise (√Φ₀ + Q′/K)² − Φ₀ that removes the charge per unit length Q′ equals Q′/C′₀ + (Q′/K)², where C′₀ = K/(2√Φ₀) is the capacitance per unit length at the starting bias. -/
theorem bias_swing_eq_linear_plus_quadratic_in_charge (ph0 qq kk : ℝ) (hph0 : 0 < ph0) (hqq : 0 < qq) (hkk : 0 < kk) :
    (√ph0 + qq / kk) ^ 2 - ph0 = qq / (kk / (2 * √ph0)) + (qq / kk) ^ 2 := by
  grind

end CapacitanceAndBiasSwingOfA
